import Mathlib

/-!
# The perfect escorting flow for dipoles in a growing field

Independent classical rigid dipoles of moment p undergo overdamped rotational diffusion (constant D) at inverse temperature β, while a field E grows linearly from zero during time τ. Here x is the cosine of the dipole–field angle and a = βpE, with final value A. The equilibrium density is ρ = a·exp(ax)/(2 sinh a), and the free energy per dipole obeys βF = −ln(sinh(a)/a). An escorting flow u adds (da/dt)u to dx/dt; the work w per unit a then obeys βw = −x − au − ∂u/∂x. The perfect flow, ustar, is u* = (cosh a − x·sinh a − exp(−ax))/(a·sinh a). For the flow (1−eps)u*, eps is the relative error, and lag is the equilibrium mean of x minus its actual mean, to first order in A, divided by A. The scaled duration is s = 2Dτ and the scaled time v = t/τ.
-/

open Real

namespace ThePerfectEscortingFlowForDipoles

/-- For a > 0, the equilibrium density and the perfect flow satisfy the continuity equation ∂ρ/∂a = −∂(u*ρ)/∂x. -/
theorem perfect_flow_satisfies_continuity_equation (x a : ℝ) (ha : 0 < a) :
    deriv (fun a ↦ a * exp (a * x) / (2 * sinh a)) a = -deriv (fun x ↦ (cosh a - x * sinh a - exp ((-a) * x)) / (a * sinh a) * (a * exp (a * x) / (2 * sinh a))) x := by
  have hder1 : HasDerivAt (fun a ↦ a * exp (a * x) / (2 * sinh a)) _ a :=
    ((hasDerivAt_id' _).fun_mul ((hasDerivAt_id' _).mul_const x).exp).fun_div ((hasDerivAt_id' _).sinh.const_mul 2) (by positivity)
  have hder2 : HasDerivAt (fun x ↦ (cosh a - x * sinh a - exp ((-a) * x)) / (a * sinh a) * (a * exp (a * x) / (2 * sinh a))) _ x :=
    (((((hasDerivAt_id' _).mul_const (sinh a)).const_sub (cosh a)).fun_sub ((hasDerivAt_id' _).const_mul (-a)).exp).div_const (a * sinh a)).fun_mul ((((hasDerivAt_id' _).const_mul a).exp.const_mul a).div_const (2 * sinh a))
  rw [hder1.deriv, hder2.deriv]
  field_simp
  ring

/-- For a > 0 and every x, the work per unit a under the perfect flow, βw = −x − au* − ∂u*/∂x, equals the derivative of βF = −ln(sinh(a)/a) with respect to a. -/
theorem perfect_flow_work_equals_free_energy_derivative (x a ustar : ℝ) (ha : 0 < a)
    (eustar : ustar = (cosh a - x * sinh a - exp ((-a) * x)) / (a * sinh a)) :
    (-x) - a * ustar - deriv (fun x ↦ (cosh a - x * sinh a - exp ((-a) * x)) / (a * sinh a)) x = deriv (fun a ↦ -log (sinh a / a)) a := by
  subst eustar
  have hder1 : HasDerivAt (fun x ↦ (cosh a - x * sinh a - exp ((-a) * x)) / (a * sinh a)) _ x :=
    ((((hasDerivAt_id' _).mul_const (sinh a)).const_sub (cosh a)).fun_sub ((hasDerivAt_id' _).const_mul (-a)).exp).div_const (a * sinh a)
  have hder2 : HasDerivAt (fun a ↦ -log (sinh a / a)) _ a :=
    (((hasDerivAt_id' _).sinh.fun_div (hasDerivAt_id' _) (by positivity)).log (by positivity)).fun_neg
  rw [hder1.deriv, hder2.deriv]
  field_simp
  ring

/-- For a > 0, the perfect flow vanishes at x = 1, where the dipole points along the field. This is written as 1 + u* = 1. -/
theorem perfect_flow_vanishes_at_parallel_orientation (a : ℝ) (ha : 0 < a) :
    1 + (cosh a - 1 * sinh a - exp ((-a) * 1)) / (a * sinh a) = 1 := by
  norm_num

/-- For a > 0, the perfect flow vanishes at x = −1, where the dipole points against the field. This is written as 1 + u* = 1. -/
theorem perfect_flow_vanishes_at_antiparallel_orientation (a : ℝ) (ha : 0 < a) :
    1 + (cosh a - (-1) * sinh a - exp ((-a) * (-1))) / (a * sinh a) = 1 := by
  norm_num

/-- For positive s, v and eps, the weak-field expression lag = eps·(1 − exp(−sv))/(3s) satisfies the relaxation equation d(lag)/dv = −s·lag + eps/3. -/
theorem weak_field_lag_solves_relaxation_equation (s v eps lag : ℝ) (hs : 0 < s) (hv : 0 < v) (heps : 0 < eps)
    (elag : lag = eps * (1 - exp ((-s) * v)) / (3 * s)) :
    deriv (fun v ↦ eps * (1 - exp ((-s) * v)) / (3 * s)) v = (-s) * lag + eps / 3 := by
  subst elag
  have hder : HasDerivAt (fun v ↦ eps * (1 - exp ((-s) * v)) / (3 * s)) _ v :=
    ((((hasDerivAt_id' _).const_mul (-s)).exp.const_sub 1).const_mul eps).div_const (3 * s)
  rw [hder.deriv]
  field_simp
  ring

end ThePerfectEscortingFlowForDipoles
